import Mathlib

/-!
# Rate-constant sensitivities in the Lindemann mechanism

In the Lindemann mechanism, a gas molecule A is energised by collision with any gas molecule M (rate constant s1). The energised molecule A* either loses its energy in another collision (rate constant sr) or turns into the product (rate constant s2). The symbol M in the formulas is the number density of the collision partners. A* is taken to be in a quasi-steady state, and ku is the rate of product formation divided by the concentration of A, so ku = s1·s2·M/(sr·M + s2). The fraction of energised molecules that lose their energy by collision is xs = sr·M/(sr·M + s2). In the last theorem, x, y and z are the values of this fraction at three pressures.
-/

open Real

namespace RateConstantSensitivitiesInTheLindemann

/-- The logarithmic sensitivity of the rate coefficient ku to the activation rate constant, (s1/ku)·∂ku/∂s1, equals 1. -/
theorem sensitivity_to_activation_eq_one (s1 sr s2 M ku : ℝ) (hs1 : 0 < s1) (hsr : 0 < sr) (hs2 : 0 < s2) (hM : 0 < M)
    (eku : ku = s1 * s2 * M / (sr * M + s2)) :
    s1 * deriv (fun s1 ↦ s1 * s2 * M / (sr * M + s2)) s1 / ku = 1 := by
  subst eku
  have hder : HasDerivAt (fun s1 ↦ s1 * s2 * M / (sr * M + s2)) _ s1 :=
    (((hasDerivAt_id' _).mul_const s2).mul_const M).div_const (sr * M + s2)
  rw [hder.deriv]
  field_simp

/-- The logarithmic sensitivity of ku to the deactivation rate constant, (sr/ku)·∂ku/∂sr, is minus the fraction of energised molecules that lose their energy by collision. -/
theorem sensitivity_to_deactivation_eq_neg_fraction (s1 sr s2 M ku xs : ℝ) (hs1 : 0 < s1) (hsr : 0 < sr) (hs2 : 0 < s2) (hM : 0 < M)
    (eku : ku = s1 * s2 * M / (sr * M + s2)) (exs : xs = sr * M / (sr * M + s2)) :
    sr * deriv (fun sr ↦ s1 * s2 * M / (sr * M + s2)) sr / ku = -xs := by
  subst exs eku
  have hder : HasDerivAt (fun sr ↦ s1 * s2 * M / (sr * M + s2)) _ sr :=
    (hasDerivAt_const _ (s1 * s2 * M)).fun_div (((hasDerivAt_id' _).mul_const M).add_const s2) (by positivity)
  rw [hder.deriv]
  field_simp
  ring

/-- The logarithmic sensitivity of ku to the rate constant of the product-forming step, (s2/ku)·∂ku/∂s2, equals the fraction of energised molecules that lose their energy by collision. -/
theorem sensitivity_to_product_step_eq_fraction (s1 sr s2 M ku xs : ℝ) (hs1 : 0 < s1) (hsr : 0 < sr) (hs2 : 0 < s2) (hM : 0 < M)
    (eku : ku = s1 * s2 * M / (sr * M + s2)) (exs : xs = sr * M / (sr * M + s2)) :
    s2 * deriv (fun s2 ↦ s1 * s2 * M / (sr * M + s2)) s2 / ku = xs := by
  subst exs eku
  have hder : HasDerivAt (fun s2 ↦ s1 * s2 * M / (sr * M + s2)) _ s2 :=
    (((hasDerivAt_id' _).const_mul s1).mul_const M).fun_div ((hasDerivAt_id' _).const_add (sr * M)) (by positivity)
  rw [hder.deriv]
  field_simp
  ring

/-- The rate coefficient ku is s1·s2/sr times the fraction of energised molecules that lose their energy by collision. -/
theorem rate_coefficient_eq_prefactor_mul_fraction (s1 sr s2 M ku xs : ℝ) (hs1 : 0 < s1) (hsr : 0 < sr) (hs2 : 0 < s2) (hM : 0 < M)
    (eku : ku = s1 * s2 * M / (sr * M + s2)) (exs : xs = sr * M / (sr * M + s2)) :
    ku = s1 * s2 / sr * xs := by
  subst exs eku
  field_simp

/-- For the fractions at three pressures, three times the sum of their squares minus the square of their sum equals three times the sum of their squared deviations from the mean. -/
theorem three_pressure_spread_identity (x y z : ℝ) (hx : 0 < x) (hy : 0 < y) (hz : 0 < z) :
    3 * (x ^ 2 + y ^ 2 + z ^ 2) - (x + y + z) ^ 2 = 3 * ((x - (x + y + z) / 3) ^ 2 + (y - (x + y + z) / 3) ^ 2 + (z - (x + y + z) / 3) ^ 2) := by
  ring

end RateConstantSensitivitiesInTheLindemann
